import Mathlib

/-!
# Fock's projection and the momentum density of a Coulomb shell

One nonrelativistic electron is bound to a fixed point nucleus of charge Z (atomic units). The shell with principal quantum number nn has energy −pa²/2, where pa = Z/nn. En is a variable energy, p the momentum magnitude, and (p1, p2, p3) and (k1, k2, k3) are momentum vectors. Fock's projection sends (p1, p2, p3) to (la·p1, la·p2, la·p3, la·pa − 1). Its scale factor is la = 2·pa/(p² + pa²), also written lam; lb is that factor for (k1, k2, k3). Taken as given: the three-sphere's volume element is dΩ = lam³·d³p; a momentum wavefunction is φ = √pa·lam²·Φ, with Φ on the sphere; and |Φ|² summed over an orthonormal basis of the shell is nn²/(2π²). rho is the momentum density per electron of the evenly populated shell, and rad is the probability density of y = p/pa.
-/

open Real

namespace FockSProjectionAndTheMomentum

/-- Fock's projection sends every momentum vector to a point of the unit sphere in four dimensions. -/
theorem fock_projection_lies_on_unit_sphere (pa p1 p2 p3 la : ℝ) (hpa : 0 < pa) (hne : p1 ^ 2 + p2 ^ 2 + p3 ^ 2 + pa ^ 2 ≠ 0)
    (ela : la = 2 * pa / (p1 ^ 2 + p2 ^ 2 + p3 ^ 2 + pa ^ 2)) :
    (la * p1) ^ 2 + (la * p2) ^ 2 + (la * p3) ^ 2 + (la * pa - 1) ^ 2 = 1 := by
  subst ela
  field_simp
  ring

/-- The squared distance between the projections of two momenta equals la·lb times the squared distance between the momenta. -/
theorem fock_projection_chord_relation (pa p1 p2 p3 k1 k2 k3 la lb : ℝ) (hpa : 0 < pa)
    (hne : p1 ^ 2 + p2 ^ 2 + p3 ^ 2 + pa ^ 2 ≠ 0)
    (hne1 : k1 ^ 2 + k2 ^ 2 + k3 ^ 2 + pa ^ 2 ≠ 0)
    (ela : la = 2 * pa / (p1 ^ 2 + p2 ^ 2 + p3 ^ 2 + pa ^ 2))
    (elb : lb = 2 * pa / (k1 ^ 2 + k2 ^ 2 + k3 ^ 2 + pa ^ 2)) :
    (la * p1 - lb * k1) ^ 2 + (la * p2 - lb * k2) ^ 2 + (la * p3 - lb * k3) ^ 2 + (la * pa - lb * pa) ^ 2 = la * lb * ((p1 - k1) ^ 2 + (p2 - k2) ^ 2 + (p3 - k3) ^ 2) := by
  subst elb ela
  field_simp
  ring

/-- The weight lam³/(pa·lam⁴), which converts |φ|²·d³p into |Φ|²·dΩ, equals (p² + pa²)/(2·pa²). -/
theorem sphere_norm_weight_in_momentum_space (p pa lam : ℝ) (hp : 0 < p) (hpa : 0 < pa) (elam : lam = 2 * pa / (p ^ 2 + pa ^ 2)) :
    lam ^ 3 / (pa * lam ^ 4) = (p ^ 2 + pa ^ 2) / (2 * pa ^ 2) := by
  subst elam
  field_simp

/-- The shell sum on the sphere, nn²/(2π²), multiplied by the factor pa·lam⁴ that converts |Φ|² into |φ|², equals nn²·rho, where rho = 8·pa⁵/(π²·(p² + pa²)⁴). -/
theorem rescaled_sphere_sum_eq_n_sq_mul_density (p pa nn lam rho : ℝ) (hp : 0 < p) (hpa : 0 < pa) (hnn : 0 < nn)
    (elam : lam = 2 * pa / (p ^ 2 + pa ^ 2))
    (erho : rho = 8 * pa ^ 5 / (π ^ 2 * (p ^ 2 + pa ^ 2) ^ 4)) :
    pa * lam ^ 4 * nn ^ 2 / (2 * π ^ 2) = nn ^ 2 * rho := by
  subst erho elam
  field_simp
  ring

/-- At fixed momentum p, the positions with classical energy below En fill a ball of radius Z/(p²/2 − En). The derivative of its volume with respect to En, at En = −pa²/2, is 64π·Z³/(p² + pa²)⁴. -/
theorem energy_derivative_of_classical_volume (p pa Z : ℝ) (hp : 0 < p) (hpa : 0 < pa) (hZ : 0 < Z)
    (hne : p ^ 2 / 2 - (-pa ^ 2) / 2 ≠ 0) :
    deriv (fun En ↦ 4 * π / 3 * (Z / (p ^ 2 / 2 - En)) ^ 3) ((-pa ^ 2) / 2) = 64 * π * Z ^ 3 / (p ^ 2 + pa ^ 2) ^ 4 := by
  have hder : HasDerivAt (fun En ↦ 4 * π / 3 * (Z / (p ^ 2 / 2 - En)) ^ 3) _ ((-pa ^ 2) / 2) :=
    (((hasDerivAt_const _ Z).fun_div ((hasDerivAt_id' _).const_sub (p ^ 2 / 2)) (by positivity)).fun_pow 3).const_mul (4 * π / 3)
  rw [hder.deriv]
  grind

/-- With pa = Z/nn and nn treated as continuous, the derivative of the level energy −Z²/(2·nn²) with respect to nn, times the classical weight 64π·Z³/(p² + pa²)⁴, divided by the phase-space volume (2π)³ per state, equals the shell sum nn²·8·pa⁵/(π²·(p² + pa²)⁴). -/
theorem classical_shell_weight_eq_n_sq_mul_density (p Z nn : ℝ) (hp : 0 < p) (hZ : 0 < Z) (hnn : 0 < nn) :
    deriv (fun nn ↦ (-Z ^ 2) / (2 * nn ^ 2)) nn * 64 * π * Z ^ 3 / (p ^ 2 + (Z / nn) ^ 2) ^ 4 / (2 * π) ^ 3 = nn ^ 2 * (8 * (Z / nn) ^ 5 / (π ^ 2 * (p ^ 2 + (Z / nn) ^ 2) ^ 4)) := by
  have hder : HasDerivAt (fun nn ↦ (-Z ^ 2) / (2 * nn ^ 2)) _ nn :=
    (hasDerivAt_const _ (-Z ^ 2)).fun_div (((hasDerivAt_id' _).fun_pow 2).const_mul 2) (by positivity)
  rw [hder.deriv]
  field_simp
  ring

/-- In units where pa = 1, the shell's momentum density at magnitude y, multiplied by 4π·y², gives the radial distribution rad = (32/π)·y²/(1 + y²)⁴. -/
theorem radial_distribution_of_scaled_momentum (y rad : ℝ) (hy : 0 < y)
    (erad : rad = 4 * π * y ^ 2 * (8 * 1 ^ 5 / (π ^ 2 * (y ^ 2 + 1 ^ 2) ^ 4))) :
    rad = 32 / π * y ^ 2 / (1 + y ^ 2) ^ 4 := by
  subst erad
  field_simp
  ring

end FockSProjectionAndTheMomentum
